# Two orbitals with occupations $\tfrac12 \pm d$, band cost $k d^2$ and a Dudarev energy: equal occupations for $k > U$, one full and one empty for $k < U$

## Occupations, energies and ground states

Let $\iota$ be a finite set of $N$ orbitals, each holding at most one electron. In Lean, `ι` is a finite type and $N$ is `Fintype.card ι`.

```lean
import Mathlib

open Finset

namespace DudarevChargeDisproportionation

noncomputable section

variable {ι : Type*} [Fintype ι]
```

A state is a list of real occupations $n_i$, the function `n : ι → ℝ`. These are the diagonal entries of an occupation matrix taken to be diagonal. The Dudarev energy with effective interaction $U$ is

$$E_U(n) = \frac U2 \sum_i n_i(1-n_i).$$

```lean
/-- The Dudarev energy `(U/2) ∑ n (1 - n)` of a set of orbital occupations. -/
def dudarevEnergy (U : ℝ) (n : ι → ℝ) : ℝ := U / 2 * ∑ i, n i * (1 - n i)
```

The distance from uniform half occupation is measured by the polarisation $S(n) = \sum_i (n_i - \tfrac12)^2$.

```lean
/-- The polarisation: the summed squared deviation of the occupations from one half. -/
def polarisation (n : ι → ℝ) : ℝ := ∑ i, (n i - 1 / 2) ^ 2
```

The total energy adds a band cost $\tfrac k2 S(n)$:

$$E(n) = \frac k2 S(n) + E_U(n).$$

This cost is postulated. It stands for the change in the DFT energy, without the $U$ term, when charge is moved away from the uniform state, kept to second order with a constant stiffness $k$. In a real calculation this change contains Hartree and exchange-correlation parts as well as the band energy, and it need not remain quadratic up to full polarisation. The signs of $k$ and $U$ are unrestricted.

```lean
/-- The total energy: a harmonic band cost of stiffness `k` plus the Dudarev energy. -/
def totalEnergy (k U : ℝ) (n : ι → ℝ) : ℝ :=
  k / 2 * polarisation n + dudarevEnergy U n
```

The occupations allowed in the minimisation satisfy $0 \le n_i \le 1$ and $\sum_i n_i = N/2$.

```lean
/-- Occupations between 0 and 1 whose total charge is half the number of orbitals. -/
def HalfFilled (n : ι → ℝ) : Prop :=
  (∀ i, 0 ≤ n i ∧ n i ≤ 1) ∧ ∑ i, n i = (Fintype.card ι : ℝ) / 2
```

A ground state is an allowed occupation whose total energy is no higher than that of any other allowed occupation. It is a minimum over occupations, not an eigenstate of a many-body Hamiltonian.

```lean
/-- A half-filled occupation of least total energy among all half-filled occupations. -/
def IsGroundState (k U : ℝ) (n : ι → ℝ) : Prop :=
  HalfFilled n ∧ ∀ m : ι → ℝ, HalfFilled m → totalEnergy k U n ≤ totalEnergy k U m
```

For two orbitals, labelled 0 and 1 by `Fin 2`, a displacement $d$ gives $n_0 = \tfrac12 + d$ and $n_1 = \tfrac12 - d$.

```lean
/-- Two orbitals with occupations `1/2 + d` and `1/2 - d`. -/
def pair (d : ℝ) : Fin 2 → ℝ := ![1 / 2 + d, 1 / 2 - d]
```

## Only the difference $k - U$ multiplies the polarisation

Completing the square in each orbital gives $n_i(1-n_i) = \tfrac14 - (n_i-\tfrac12)^2$. Summing over orbitals,

$$\sum_i n_i(1-n_i) = \frac N4 - S(n).$$

In the proof, `ring` checks the identity for one orbital and `simp only` carries out the sum.

```lean
lemma sum_fluctuation (n : ι → ℝ) :
    ∑ i, n i * (1 - n i) = (Fintype.card ι : ℝ) / 4 - polarisation n := by
  have h : ∀ i, n i * (1 - n i) = 1 / 4 - (n i - 1 / 2) ^ 2 := fun i => by ring
  simp only [h, polarisation, Finset.sum_sub_distrib, Finset.sum_const, Finset.card_univ,
    nsmul_eq_mul]
  ring
```

Inserting this into the total energy,

$$E(n) = \frac k2 S(n) + \frac U2\left(\frac N4 - S(n)\right) = \frac{NU}{8} + \frac{k-U}{2}\,S(n).$$

The band cost curves upwards and the Dudarev energy downwards when $k$ and $U$ are positive, and the sign of $k-U$ decides which prevails.

```lean
/-- The total energy depends on the occupations only through the polarisation, with
coefficient `(k - U)/2`. -/
theorem totalEnergy_eq (k U : ℝ) (n : ι → ℝ) :
    totalEnergy k U n
      = (Fintype.card ι : ℝ) * U / 8 + (k - U) / 2 * polarisation n := by
  rw [totalEnergy, dudarevEnergy, sum_fluctuation]
  ring
```

## The range of the polarisation

As a sum of squares, $S$ is nonnegative.

```lean
lemma polarisation_nonneg (n : ι → ℝ) : 0 ≤ polarisation n :=
  Finset.sum_nonneg fun i _ => sq_nonneg (n i - 1 / 2)
```

For $0 \le n_i \le 1$ every product $n_i(1-n_i)$ is nonnegative, so the sum above gives $S(n) \le N/4$. Equality means that these products sum to zero. Since none is negative, each one vanishes, and $n_i$ is 0 or 1. Conversely, if every $n_i$ is 0 or 1, all the products vanish and $S(n) = N/4$.

```lean
/-- For occupations between 0 and 1, the polarisation is at most a quarter per orbital, and reaches
this bound exactly when every orbital is empty or full. -/
theorem polarisation_le {n : ι → ℝ} (hn : ∀ i, 0 ≤ n i ∧ n i ≤ 1) :
    polarisation n ≤ (Fintype.card ι : ℝ) / 4 ∧
      (polarisation n = (Fintype.card ι : ℝ) / 4 ↔ ∀ i, n i = 0 ∨ n i = 1) := by
  have hs := sum_fluctuation n
  have hpos : ∀ i ∈ (Finset.univ : Finset ι), 0 ≤ n i * (1 - n i) := fun i _ =>
    mul_nonneg (hn i).1 (sub_nonneg.2 (hn i).2)
  refine ⟨by linarith [Finset.sum_nonneg hpos], fun h => ?_, fun h => ?_⟩
  · -- a vanishing sum of nonnegative fluctuations vanishes term by term
    have hz : ∑ i, n i * (1 - n i) = 0 := by linarith
    rw [Finset.sum_eq_zero_iff_of_nonneg hpos] at hz
    intro i
    rcases mul_eq_zero.1 (hz i (Finset.mem_univ i)) with h0 | h1
    · exact Or.inl h0
    · exact Or.inr (by linarith)
  · have hz : ∑ i, n i * (1 - n i) = 0 := by
      refine Finset.sum_eq_zero fun i _ => ?_
      rcases h i with h0 | h1
      · rw [h0]; ring
      · rw [h1]; ring
    linarith
```

Both extremes have to be reached by allowed occupations. The uniform state $n_i = \tfrac12$ has charge $N/2$ and $S = 0$.

```lean
lemma uniform_halfFilled : HalfFilled (fun _ : ι => (1 / 2 : ℝ)) := by
  refine ⟨fun _ => by norm_num, ?_⟩
  rw [Finset.sum_const, Finset.card_univ, nsmul_eq_mul]
  ring
```

For even $N = 2M$, filling any $M$ orbitals and leaving the others empty gives charge $M = N/2$. The proof chooses a subset `s` of size `M` and uses its indicator function. For odd $N$ no such state exists, because integer occupations cannot add up to a half-integer.

```lean
lemma exists_integer_halfFilled (he : Even (Fintype.card ι)) :
    ∃ n : ι → ℝ, HalfFilled n ∧ ∀ i, n i = 0 ∨ n i = 1 := by
  classical
  obtain ⟨M, hM⟩ := he
  have hle : M ≤ (Finset.univ : Finset ι).card := by rw [Finset.card_univ]; omega
  obtain ⟨s, _, hc⟩ := Finset.exists_subset_card_eq hle
  refine ⟨fun i => if i ∈ s then 1 else 0, ⟨fun i => ?_, ?_⟩, fun i => ?_⟩
  · by_cases h : i ∈ s <;> simp [h]
  · simp only [Finset.sum_ite_mem, Finset.univ_inter, Finset.sum_const, hc, hM, nsmul_eq_mul]
    push_cast
    ring
  · by_cases h : i ∈ s <;> simp [h]
```

## A stiff band keeps the occupations uniform

Let $k > U$. Comparing a ground state $n$ with the uniform state gives

$$\frac{NU}{8} + \frac{k-U}{2}S(n) \le \frac{NU}{8},$$

hence $S(n) \le 0$. Since also $S(n) \ge 0$, we have $S(n) = 0$; every square vanishes and $n_i = \tfrac12$. Conversely, the uniform state has energy $NU/8$, and no allowed state lies lower because $(k-U)S/2 \ge 0$. The two `nlinarith` calls supply these sign arguments.

```lean
/-- If the band stiffness exceeds `U`, the only ground state has every orbital half
occupied. -/
theorem groundState_iff_uniform {k U : ℝ} (h : U < k) (n : ι → ℝ) :
    IsGroundState k U n ↔ n = fun _ => 1 / 2 := by
  have h0 : polarisation (fun _ : ι => (1 / 2 : ℝ)) = 0 := by simp [polarisation]
  constructor
  · rintro ⟨_, hmin⟩
    have hE := hmin _ uniform_halfFilled
    rw [totalEnergy_eq, totalEnergy_eq, h0] at hE
    have hz : polarisation n = 0 := by
      refine le_antisymm ?_ (polarisation_nonneg n)
      by_contra hc
      nlinarith [mul_pos (sub_pos.2 h) (not_le.1 hc)]
    rw [polarisation,
      Finset.sum_eq_zero_iff_of_nonneg (fun i _ => sq_nonneg (n i - 1 / 2))] at hz
    funext i
    have hi : (n i - 1 / 2) ^ 2 = 0 := hz i (Finset.mem_univ i)
    have hi' := pow_eq_zero_iff (two_ne_zero) |>.1 hi
    linarith
  · intro hn
    rw [hn]
    refine ⟨uniform_halfFilled, fun m _ => ?_⟩
    rw [totalEnergy_eq, totalEnergy_eq, h0]
    nlinarith [mul_nonneg (sub_pos.2 h).le (polarisation_nonneg m)]
```

## A strong interaction empties or fills every orbital

Let $k < U$ and let $N$ be even. Comparing a ground state $n$ with an integer state $m$, for which $S(m) = N/4$, gives

$$\frac{k-U}{2}S(n) \le \frac{k-U}{2}\cdot\frac N4.$$

Dividing by the negative factor reverses the inequality, so $S(n) \ge N/4$. The upper bound turns this into an equality, and every $n_i$ is 0 or 1. Conversely, a half-filled integer state has the largest possible $S$, and therefore the least energy. The theorem leaves odd $N$ open in this regime.

```lean
/-- If `U` exceeds the band stiffness and the number of orbitals is even, the ground states
are exactly the half-filled occupations with every orbital empty or full. -/
theorem groundState_iff_integer {k U : ℝ} (h : k < U) (he : Even (Fintype.card ι))
    (n : ι → ℝ) :
    IsGroundState k U n ↔ HalfFilled n ∧ ∀ i, n i = 0 ∨ n i = 1 := by
  constructor
  · rintro ⟨hn, hmin⟩
    refine ⟨hn, (polarisation_le hn.1).2.1 ?_⟩
    -- compare with one fully polarised configuration
    obtain ⟨m, hm, hint⟩ := exists_integer_halfFilled he
    have hE := hmin m hm
    rw [totalEnergy_eq, totalEnergy_eq, (polarisation_le hm.1).2.2 hint] at hE
    refine le_antisymm (polarisation_le hn.1).1 ?_
    by_contra hc
    nlinarith [mul_pos (sub_pos.2 h) (sub_pos.2 (not_le.1 hc))]
  · rintro ⟨hn, hint⟩
    refine ⟨hn, fun m hm => ?_⟩
    rw [totalEnergy_eq, totalEnergy_eq, (polarisation_le hn.1).2.2 hint]
    nlinarith [mul_nonneg (sub_pos.2 h).le (sub_nonneg.2 (polarisation_le hm.1).1)]
```

At $k = U$ the polarisation drops out of the energy. All allowed occupations then have energy $NU/8$, and each is a ground state.

```lean
/-- When the band stiffness equals `U`, every half-filled occupation is a ground state. -/
theorem groundState_of_critical (U : ℝ) {n : ι → ℝ} (hn : HalfFilled n) :
    IsGroundState U U n := by
  refine ⟨hn, fun m _ => le_of_eq ?_⟩
  rw [totalEnergy_eq, totalEnergy_eq]
  ring
```

## Two orbitals

For $N = 2$ the charge condition reads $n_0 + n_1 = 1$. Setting $d = n_0 - \tfrac12$ gives $n_1 = \tfrac12 - d$, and $0 \le n_0 \le 1$ becomes $|d| \le \tfrac12$. Conversely, every such $d$ gives an allowed pair, so the single parameter $d$ describes all half-filled states of two orbitals.

```lean
/-- The half-filled occupations of two orbitals are exactly the pairs `1/2 + d`, `1/2 - d`
with `|d| ≤ 1/2`. -/
theorem halfFilled_two_iff (n : Fin 2 → ℝ) :
    HalfFilled n ↔ ∃ d : ℝ, |d| ≤ 1 / 2 ∧ n = pair d := by
  constructor
  · rintro ⟨hb, hs⟩
    rw [Fin.sum_univ_two, Fintype.card_fin] at hs
    push_cast at hs
    refine ⟨n 0 - 1 / 2, ?_, ?_⟩
    · rw [abs_le]
      constructor <;> linarith [(hb 0).1, (hb 0).2]
    · funext i
      fin_cases i
      · show n 0 = 1 / 2 + (n 0 - 1 / 2)
        ring
      · show n 1 = 1 / 2 - (n 0 - 1 / 2)
        linarith
  · rintro ⟨d, hd, rfl⟩
    obtain ⟨h1, h2⟩ := abs_le.1 hd
    refine ⟨fun i => ?_, ?_⟩
    · fin_cases i
      · show (0 : ℝ) ≤ 1 / 2 + d ∧ 1 / 2 + d ≤ 1
        constructor <;> linarith
      · show (0 : ℝ) ≤ 1 / 2 - d ∧ 1 / 2 - d ≤ 1
        constructor <;> linarith
    · rw [Fin.sum_univ_two, Fintype.card_fin]
      show (1 / 2 + d) + (1 / 2 - d) = ((2 : ℕ) : ℝ) / 2
      push_cast
      ring
```

The polarisation of the pair is $d^2 + (-d)^2 = 2d^2$. The band cost is therefore $k d^2$, and the general energy formula becomes

$$E = \frac{2U}{8} + \frac{k-U}{2}\cdot 2d^2 = \frac U4 + (k-U)d^2.$$

```lean
/-- The total energy of the pair `1/2 + d`, `1/2 - d` is `U/4 + (k - U) d²`. -/
theorem totalEnergy_pair (k U d : ℝ) :
    totalEnergy k U (pair d) = U / 4 + (k - U) * d ^ 2 := by
  have hp : polarisation (pair d) = 2 * d ^ 2 := by
    rw [polarisation, Fin.sum_univ_two]
    show (1 / 2 + d - 1 / 2) ^ 2 + (1 / 2 - d - 1 / 2) ^ 2 = 2 * d ^ 2
    ring
  rw [totalEnergy_eq, hp, Fintype.card_fin]
  push_cast
  ring
```

For $k > U$, the uniform state requires $\tfrac12 + d = \tfrac12$, so $d = 0$. For $k < U$, the integer condition on orbital 0 requires $\tfrac12 + d$ to be 0 or 1, so $d = -\tfrac12$ or $d = \tfrac12$; both values also give integer occupation of orbital 1. The Lean statement needs no separate hypothesis $|d| \le \tfrac12$, since `IsGroundState` already includes the bounds on the occupations.

Take the two orbitals to sit on two different, equivalent sites. In DFT+U terms, this model with a fixed quadratic band cost then shows how a Dudarev correction can turn a uniform solution into a charge-disproportionated one once $U$ exceeds the band stiffness. The change is abrupt: no intermediate $|d|$ is a ground state on either side of $k = U$.

```lean
/-- For two orbitals the ground state is `d = 0` alone if `k > U`, and the ground states are
`d = 1/2` and `d = -1/2` if `k < U`. -/
theorem groundState_pair (k U d : ℝ) :
    (U < k → (IsGroundState k U (pair d) ↔ d = 0)) ∧
      (k < U → (IsGroundState k U (pair d) ↔ d = 1 / 2 ∨ d = -1 / 2)) := by
  refine ⟨fun h => ?_, fun h => ?_⟩
  · rw [groundState_iff_uniform h]
    constructor
    · intro hd
      have h0 : 1 / 2 + d = 1 / 2 := congrFun hd 0
      linarith
    · rintro rfl
      funext i
      fin_cases i <;> simp [pair]
  · rw [groundState_iff_integer h ⟨1, by simp⟩]
    constructor
    · rintro ⟨_, hint⟩
      have h0 : 1 / 2 + d = 0 ∨ 1 / 2 + d = 1 := hint 0
      rcases h0 with h0 | h0
      · right; linarith
      · left; linarith
    · intro hd
      refine ⟨(halfFilled_two_iff _).2 ⟨d, ?_, rfl⟩, fun i => ?_⟩
      · rw [abs_le]
        rcases hd with rfl | rfl <;> constructor <;> norm_num
      · rcases hd with rfl | rfl <;> fin_cases i <;> norm_num [pair]

end

end DudarevChargeDisproportionation
```

```lean
#print axioms DudarevChargeDisproportionation.groundState_of_critical
#print axioms DudarevChargeDisproportionation.halfFilled_two_iff
#print axioms DudarevChargeDisproportionation.totalEnergy_pair
#print axioms DudarevChargeDisproportionation.groundState_pair
```

```
'DudarevChargeDisproportionation.groundState_of_critical' depends on axioms: [propext, Classical.choice, Quot.sound]
'DudarevChargeDisproportionation.halfFilled_two_iff' depends on axioms: [propext, Classical.choice, Quot.sound]
'DudarevChargeDisproportionation.totalEnergy_pair' depends on axioms: [propext, Classical.choice, Quot.sound]
'DudarevChargeDisproportionation.groundState_pair' depends on axioms: [propext, Classical.choice, Quot.sound]
```
